import Mathlib

/-!
# Fermi occupation identities for electron–phonon energy exchange

Electrons in a metal exchange energy with the lattice by emitting and absorbing phonons. They have a Fermi distribution with temperature Tₑ and chemical potential μ. A phonon of energy ħω connects a lower electron state of energy ε with an upper one of energy ε + ħω. Here u = (ε − μ)/(k_B Tₑ) is the energy of the lower state measured from the chemical potential, in units of k_B Tₑ, and is taken as positive; d = ħω/(k_B Tₑ) is the phonon energy in the same units. The Fermi occupations of the lower and the upper state are fa and fb, and nq is the occupation number of the phonon mode. The expression 1/(exp d − 1) is the Bose occupation of that mode at the electron temperature.
-/

open Real

namespace FermiOccupationIdentitiesForElectronPhonon

/-- The occupation factor for phonon emission minus that for absorption equals the difference of the Fermi occupations, fa − fb, times the amount by which the Bose occupation at the electron temperature exceeds nq. -/
theorem net_phonon_emission_factor_eq_fermi_difference_mul_bose_difference (u d nq fa fb : ℝ) (hu : 0 < u) (hd : 0 < d) (hnq : 0 < nq) (hne : exp d - 1 ≠ 0)
    (efa : fa = 1 / (exp u + 1)) (efb : fb = 1 / (exp (u + d) + 1)) :
    fb * (1 - fa) * (nq + 1) - fa * (1 - fb) * nq = (fa - fb) * (1 / (exp d - 1) - nq) := by
  subst efb efa
  simp only [Real.exp_add, Real.exp_sub, Real.exp_neg]
  field_simp
  ring

/-- The product of the occupied fraction fa and the empty fraction 1 − fa equals the negative derivative of the Fermi function with respect to the reduced energy u. -/
theorem fermi_occupied_mul_empty_eq_neg_deriv (u fa : ℝ) (hu : 0 < u) (efa : fa = 1 / (exp u + 1)) :
    fa * (1 - fa) = -deriv (fun u ↦ 1 / (exp u + 1)) u := by
  subst efa
  have hder : HasDerivAt (fun u ↦ 1 / (exp u + 1)) _ u :=
    (hasDerivAt_const _ 1).fun_div ((hasDerivAt_id' _).exp.add_const 1) (by positivity)
  rw [hder.deriv]
  field_simp
  ring

end FermiOccupationIdentitiesForElectronPhonon
